import Mathlib

/-!
# Entropy, pressure and energy from the ħ² free energy of a one-component plasma

N identical ions of charge q and mass M move in a rigid, uniform, neutralising background. Fq is the part of their free energy of order ħ², and Tk is the absolute temperature and Vo the volume. The premise is the form Fq = A0 / (24·Vo·Tk), taken for large N. Here A0 = N²ħ²q²/(ε₀Mk_B), with ε₀ the vacuum permittivity and k_B the Boltzmann constant. A0 is positive and stays constant in the derivatives, which are taken at fixed N with respect to Tk at fixed Vo, or with respect to Vo at fixed Tk.
-/

open Real

namespace EntropyPressureAndEnergyFromThe

/-- The ħ² part of the entropy, which is minus the temperature derivative of Fq at fixed volume, equals Fq divided by the temperature. -/
theorem quantum_entropy_eq_free_energy_div_temperature (Tk Vo A0 Fq : ℝ) (hTk : 0 < Tk) (hVo : 0 < Vo) (hA0 : 0 < A0)
    (eFq : Fq = A0 / (24 * Vo * Tk)) :
    -deriv (fun Tk ↦ A0 / (24 * Vo * Tk)) Tk = Fq / Tk := by
  subst eFq
  have hder : HasDerivAt (fun Tk ↦ A0 / (24 * Vo * Tk)) _ Tk :=
    (hasDerivAt_const _ A0).fun_div ((hasDerivAt_id' _).const_mul (24 * Vo)) (by positivity)
  rw [hder.deriv]
  field_simp
  ring

/-- The ħ² part of the pressure, which is minus the volume derivative of Fq at fixed temperature, equals Fq divided by the volume. -/
theorem quantum_pressure_eq_free_energy_div_volume (Tk Vo A0 Fq : ℝ) (hTk : 0 < Tk) (hVo : 0 < Vo) (hA0 : 0 < A0)
    (eFq : Fq = A0 / (24 * Vo * Tk)) :
    -deriv (fun Vo ↦ A0 / (24 * Vo * Tk)) Vo = Fq / Vo := by
  subst eFq
  have hder : HasDerivAt (fun Vo ↦ A0 / (24 * Vo * Tk)) _ Vo :=
    (hasDerivAt_const _ A0).fun_div (((hasDerivAt_id' _).const_mul 24).mul_const Tk) (by positivity)
  rw [hder.deriv]
  field_simp
  ring

/-- The ħ² part of the energy, which is Fq minus the temperature times the temperature derivative of Fq at fixed volume, equals twice Fq. -/
theorem quantum_energy_eq_two_mul_free_energy (Tk Vo A0 Fq : ℝ) (hTk : 0 < Tk) (hVo : 0 < Vo) (hA0 : 0 < A0)
    (eFq : Fq = A0 / (24 * Vo * Tk)) :
    Fq - Tk * deriv (fun Tk ↦ A0 / (24 * Vo * Tk)) Tk = 2 * Fq := by
  subst eFq
  have hder : HasDerivAt (fun Tk ↦ A0 / (24 * Vo * Tk)) _ Tk :=
    (hasDerivAt_const _ A0).fun_div ((hasDerivAt_id' _).const_mul (24 * Vo)) (by positivity)
  rw [hder.deriv]
  field_simp
  ring

end EntropyPressureAndEnergyFromThe
